import Mathlib

/-!
# Surface strain of a film on a bent sheet

A film bonded to a sheet is bent with the film on the outside. Both layers are isotropic and linearly elastic, initially flat and stress-free. The bending is pure, with no net axial force and no strain along the bending axis, and changes of layer thickness are neglected.

The sheet has thickness s and the film n·s, so n is the film-to-sheet thickness ratio. m is the film-to-sheet ratio of the plane-strain moduli E/(1 − ν²), with Young's modulus E and Poisson's ratio ν. r is the bending radius to the neutral plane, and yn is the position of that plane, measured from the interface towards the film. Its formula, which follows from zero axial force, is a hypothesis here. The strain at the film's outer surface is (n·s − yn)/r, positive in tension. In the derivative, x stands for 1 + m·n.
-/

open Real

namespace SurfaceStrainOfAFilmOn

/-- The strain at the film's outer surface is the total thickness of film and sheet divided by twice the bending radius, times the factor (1 + 2n + mn²)/((1 + n)(1 + mn)). -/
theorem surface_strain_eq_total_thickness_form (n m s r yn : ℝ) (hn : 0 < n) (hm : 0 < m) (hs : 0 < s) (hr : 0 < r)
    (eyn : yn = s * (m * n ^ 2 - 1) / (2 * (1 + m * n))) :
    (n * s - yn) / r = (n * s + s) / (2 * r) * (1 + 2 * n + m * n ^ 2) / ((1 + n) * (1 + m * n)) := by
  subst eyn
  field_simp
  ring

/-- The strain at the film's outer surface is a sum of two lengths divided by twice the bending radius. The lengths are the film thickness and the total thickness divided by 1 + mn. -/
theorem surface_strain_eq_film_and_total_thickness_sum (n m s r yn : ℝ) (hn : 0 < n) (hm : 0 < m) (hs : 0 < s) (hr : 0 < r)
    (eyn : yn = s * (m * n ^ 2 - 1) / (2 * (1 + m * n))) :
    (n * s - yn) / r = (n * s + (s + n * s) / (1 + m * n)) / (2 * r) := by
  subst eyn
  field_simp
  ring

/-- The strain at the film's outer surface is s/(2rm) times the sum of 1 + mn and (m − 1)/(1 + mn). -/
theorem surface_strain_eq_modulus_ratio_form (n m s r yn : ℝ) (hn : 0 < n) (hm : 0 < m) (hs : 0 < s) (hr : 0 < r)
    (eyn : yn = s * (m * n ^ 2 - 1) / (2 * (1 + m * n))) :
    (n * s - yn) / r = s / (2 * r * m) * (1 + m * n + (m - 1) / (1 + m * n)) := by
  subst eyn
  field_simp
  ring

/-- The strain's dimensionless factor x + (m − 1)/x has the derivative 1 − (m − 1)/x² with respect to x, at fixed modulus ratio m. -/
theorem deriv_surface_strain_bracket (m x : ℝ) (hm : 0 < m) (hne : x ≠ 0) (hne1 : x ^ 2 ≠ 0) :
    deriv (fun x ↦ x + (m - 1) / x) x = 1 - (m - 1) / x ^ 2 := by
  have hder : HasDerivAt (fun x ↦ x + (m - 1) / x) _ x :=
    (hasDerivAt_id' _).fun_add ((hasDerivAt_const _ (m - 1)).fun_div (hasDerivAt_id' _) hne)
  rw [hder.deriv]
  ring

end SurfaceStrainOfAFilmOn
